import Mathlib

/-!
# Steady hydrogen coverage and order in flux for germanium growth from germane

Germanium grows from germane on Ge(100). Adsorption needs n vacant sites (n > 0), sites are occupied independently, and the deposited hydrogen desorbs at a rate of first order in its coverage θ, written th. The steady coverage satisfies λ(1 − θ)ⁿ = θ. Here λ, written lam, is the rate at which hydrogen would arrive on an empty surface divided by the rate at which it would leave a full one; it is proportional to the germane flux F. At fixed temperature the steady growth rate R is proportional to θ, so its order in flux is x = ∂ ln R/∂ ln F = (1 − θ)/[1 + (n − 1)θ]. The theorems take these expressions as given. For n = 2, u2 is the fraction of vacant sites, 1 − θ, and the order becomes x = u2/(2 − u2).
-/

open Real

namespace SteadyHydrogenCoverageAndOrderIn

/-- At the coverage θ = 1/(n + 1), the order in flux (1 − θ)/[1 + (n − 1)θ] equals 1/2. -/
theorem flux_order_eq_half_at_crossover_coverage (n : ℝ) (hn : 0 < n) (hne : 1 + (n - 1) * (1 / (n + 1)) ≠ 0) :
    (1 - 1 / (n + 1)) / (1 + (n - 1) * (1 / (n + 1))) = 1 / 2 := by
  grind

/-- The derivative of the order in flux (1 − θ)/[1 + (n − 1)θ] with respect to the coverage θ is −n/[1 + (n − 1)θ]², where the denominator is nonzero. -/
theorem deriv_flux_order_wrt_coverage (th n : ℝ) (hth : 0 < th) (hn : 0 < n) (hne : 1 + (n - 1) * th ≠ 0)
    (hne1 : (1 + (n - 1) * th) ^ 2 ≠ 0) :
    deriv (fun th ↦ (1 - th) / (1 + (n - 1) * th)) th = (-n) / (1 + (n - 1) * th) ^ 2 := by
  have hder : HasDerivAt (fun th ↦ (1 - th) / (1 + (n - 1) * th)) _ th :=
    ((hasDerivAt_id' _).const_sub 1).fun_div (((hasDerivAt_id' _).const_mul (n - 1)).const_add 1) hne
  rw [hder.deriv]
  ring

/-- For λ > 0, the vacant fraction u2 = 2/[1 + √(1 + 4λ)] satisfies λ·u2² = 1 − u2, the steady-state condition for n = 2. -/
theorem vacant_fraction_solves_two_site_steady_state (lam u2 : ℝ) (hlam : 0 < lam) (eu2 : u2 = 2 / (1 + √(1 + 4 * lam))) :
    lam * u2 ^ 2 = 1 - u2 := by
  subst eu2
  grind

/-- For λ > 0 and the vacant fraction u2 = 2/[1 + √(1 + 4λ)], the order in flux for n = 2, u2/(2 − u2), equals 1/√(1 + 4λ). -/
theorem two_site_flux_order_eq_inv_sqrt (lam u2 : ℝ) (hlam : 0 < lam) (hne : 2 - u2 ≠ 0) (eu2 : u2 = 2 / (1 + √(1 + 4 * lam))) :
    u2 / (2 - u2) = 1 / √(1 + 4 * lam) := by
  subst eu2
  grind

end SteadyHydrogenCoverageAndOrderIn
